import Mathlib

/-!
# Simplest Padé bounds on the polarisability at imaginary frequency

A nonrelativistic N-electron molecule with clamped nuclei is in a nondegenerate ground state, with excitation energies ωₖ above a gap and dipole oscillator strengths fₖ ≥ 0 (atomic units). Its orientationally averaged linear polarisability at imaginary frequency iξ is α = Σₖ fₖ/(ωₖ² + z), where z = ξ². With S(ν) = Σₖ fₖωₖ^ν, the symbol m0 is S(0), equal to N by the Thomas–Reiche–Kuhn sum rule, m1 is the static polarisability S(−2), and m2 is S(−4).

One has α = (m0 − A₀)/z, where A₀ = Σₖ fₖ/(1 + z/ωₖ²). It is taken as given that the Stieltjes functions α and A₀ are bounded below by their [0/1] Padé approximants in z, respectively L₁ = m1²/(m1 + z·m2) and P = m0/(1 + z·m1/m0). Replacing A₀ by P gives the upper bound T₁ = (m0 − P)/z on α.
-/

open Real

namespace SimplestPadBoundsOnThePolarisability

/-- For positive z, S(0) and S(−2), the expression T₁ = (S(0) − P)/z, with P = S(0)/(1 + z·S(−2)/S(0)), equals the single-oscillator form S(−2)/(1 + z·S(−2)/S(0)). -/
theorem upper_bound_has_single_oscillator_form (z m0 m1 : ℝ) (hz : 0 < z) (hm0 : 0 < m0) (hm1 : 0 < m1) :
    (m0 - m0 / (1 + z * m1 / m0)) / z = m1 / (1 + z * m1 / m0) := by
  field_simp
  ring

/-- For positive z, S(−2) and S(−4), the derivative of L₁ = S(−2)²/(S(−2) + z·S(−4)) with respect to the static polarisability S(−2), at fixed z and S(−4), is S(−2)·(S(−2) + 2z·S(−4))/(S(−2) + z·S(−4))². -/
theorem derivative_of_lower_bound_in_static_polarisability (z m1 m2 : ℝ) (hz : 0 < z) (hm1 : 0 < m1) (hm2 : 0 < m2) :
    deriv (fun m1 ↦ m1 ^ 2 / (m1 + z * m2)) m1 = m1 * (m1 + 2 * z * m2) / (m1 + z * m2) ^ 2 := by
  have hder : HasDerivAt (fun m1 ↦ m1 ^ 2 / (m1 + z * m2)) _ m1 :=
    ((hasDerivAt_id' _).fun_pow 2).fun_div ((hasDerivAt_id' _).add_const (z * m2)) (by positivity)
  rw [hder.deriv]
  ring

end SimplestPadBoundsOnThePolarisability
